import Mathlib

/-!
# Effective nitrogen fugacity of ammonia over a GaN surface

A GaN surface sits in an ideal NH₃/H₂/N₂ mixture; pressures are in bar. With NH₃ ⇌ N(s) + (3/2)H₂ at equilibrium and N(s) ⇌ ½N₂ blocked, surface nitrogen N(s) has effective N₂ fugacity f = Kd²·p(NH₃)²/p(H₂)³, where Kd is the equilibrium constant of NH₃ = ½N₂ + (3/2)H₂. For pure ammonia feed with cracked fraction al at total pressure P, fal denotes f.

If the second reaction leaks, the fugacity becomes fₛ. Model rates kA·p(NH₃)·(1−u) and kB·fₛ (no N₂ present), with u = √(fₛ/f), balance when 1−u = lam·u², where lam = kB·f/(kA·p(NH₃)); usol is the solution for u.

GaN coexists with liquid gallium at fugacity f_eq = exp(2(hfs−Ts·sfs)/(Rg·Ts)). Here Ts is temperature, Rg the gas constant, and hfs and sfs the constant standard enthalpy and entropy of Ga(l) + ½N₂ = GaN.
-/

open Real

namespace EffectiveNitrogenFugacityOfAmmoniaOver

/-- For positive P, Kd and al, inserting the partial pressures p(NH₃) = P(1 − al)/(1 + al) and p(H₂) = 3P·al/(2(1 + al)) into Kd²·p(NH₃)²/p(H₂)³ gives the fugacity fal = 8Kd²(1 − al)²(1 + al)/(27P·al³). -/
theorem fugacity_of_partly_cracked_ammonia (P Kd al fal : ℝ) (hP : 0 < P) (hKd : 0 < Kd) (hal : 0 < al)
    (efal : fal = 8 * Kd ^ 2 * (1 - al) ^ 2 * (1 + al) / (27 * P * al ^ 3)) :
    Kd ^ 2 * (P * (1 - al) / (1 + al)) ^ 2 / (P * 3 * al / (2 * (1 + al))) ^ 3 = fal := by
  subst efal
  field_simp
  ring

/-- For lam > 0, the value usol = 2/(1 + √(1 + 4·lam)) satisfies the steady nitrogen flux balance 1 − usol = lam·usol². -/
theorem root_satisfies_steady_leak_balance (lam usol : ℝ) (hlam : 0 < lam) (eusol : usol = 2 / (1 + √(1 + 4 * lam))) :
    1 - usol = lam * usol ^ 2 := by
  subst eusol
  grind

/-- For positive Rg and Ts and constant formation enthalpy hfs and entropy sfs, the derivative of ln f_eq with respect to the temperature Ts is −2·hfs/(Rg·Ts²). -/
theorem temperature_derivative_of_log_coexistence_fugacity (Rg Ts hfs sfs : ℝ) (hRg : 0 < Rg) (hTs : 0 < Ts) :
    deriv (fun Ts ↦ log (exp (2 * (hfs - Ts * sfs) / (Rg * Ts)))) Ts = (-2) * hfs / (Rg * Ts ^ 2) := by
  have hder : HasDerivAt (fun Ts ↦ log (exp (2 * (hfs - Ts * sfs) / (Rg * Ts)))) _ Ts :=
    (((((hasDerivAt_id' _).mul_const sfs).const_sub hfs).const_mul 2).fun_div ((hasDerivAt_id' _).const_mul Rg) (by positivity)).exp.log (by positivity)
  rw [hder.deriv]
  field_simp
  ring

end EffectiveNitrogenFugacityOfAmmoniaOver
